# The exact Davidson correction stagnates, and the Jacobi-Davidson equation has the solution M⁻¹u/m − u

A linear variational calculation expands a state in a finite basis and turns the eigenvalue problem into one for a matrix H. When H is too large to diagonalise, as in configuration interaction, a common approach seeks an eigenvector in a small subspace that, in the simplest form of the method, grows by one vector per step. At each step there is a normalised trial vector u, an energy estimate θ equal to the expectation value of H in u, and a residual r = (H − θ)u that vanishes exactly when u is an eigenvector with eigenvalue θ. Davidson's method builds the new vector by applying to −r an approximation to (H − θ)⁻¹, typically taken from the diagonal of H. One might expect a better approximation to give a better vector. With the exact inverse the new vector is −u, which the subspace already contains. The Jacobi-Davidson equation asks for a correction orthogonal to u, and for one step in exact arithmetic, in finite dimension and with M = H − θ invertible, it can be solved in closed form provided the expectation value m of M⁻¹ in u is nonzero; when that value is zero there is no solution orthogonal to u.

## The objects

Vectors are functions `n → ℂ` on a finite index set n, and operators are complex matrices on that set. The basis is taken as orthonormal, so no overlap matrix appears, and the inner product is conjugate-linear in its first slot:

⟨x, y⟩ = Σᵢ conj(xᵢ) yᵢ

In Lean this is `star x ⬝ᵥ y`, and `*ᵥ` applies a matrix to a vector.

```lean
import Mathlib

open Matrix

namespace JacobiDavidsonCorrection

noncomputable section

variable {n : Type*} [Fintype n] [DecidableEq n]
```

The Ritz value is the expectation value of H in the trial vector. No division by ⟨u, u⟩ is made, so it equals the Rayleigh quotient ⟨u, Hu⟩/⟨u, u⟩ when u is normalised and in general differs from it otherwise.

θ = ⟨u, Hu⟩

```lean
/-- The Ritz value `θ = ⟨u, H u⟩` of a trial vector `u`. -/
def ritz (H : Matrix n n ℂ) (u : n → ℂ) : ℂ := star u ⬝ᵥ H *ᵥ u
```

The shifted matrix and the residual are

M = H − θ·1

```lean
/-- The shifted matrix `M = H - θ`. -/
def shifted (H : Matrix n n ℂ) (u : n → ℂ) : Matrix n n ℂ := H - ritz H u • (1 : Matrix n n ℂ)
```

r = Mu = Hu − θu

```lean
/-- The residual `r = M u`. -/
def residual (H : Matrix n n ℂ) (u : n → ℂ) : n → ℂ := shifted H u *ᵥ u
```

Let uu* be the matrix with entries uᵢ conj(uⱼ), which is `vecMulVec u (star u)`. For a unit vector u the matrix

P = 1 − uu*

removes the component along u.

```lean
/-- The matrix `1 - u u*`. -/
def proj (u : n → ℂ) : Matrix n n ℂ := 1 - vecMulVec u (star u)
```

The Jacobi-Davidson operator is PMP, and the Jacobi-Davidson equation for an unknown vector s is

PMP s = −r,   ⟨u, s⟩ = 0

```lean
/-- The Jacobi-Davidson operator `(1 - u u*) M (1 - u u*)`. -/
def jdOperator (H : Matrix n n ℂ) (u : n → ℂ) : Matrix n n ℂ :=
  proj u * shifted H u * proj u
```

The candidate solution needs the expectation value of the resolvent of H at the Ritz value,

m = ⟨u, M⁻¹u⟩

```lean
/-- The expectation value `m = ⟨u, M⁻¹ u⟩`. -/
def resolventMean (H : Matrix n n ℂ) (u : n → ℂ) : ℂ := star u ⬝ᵥ (shifted H u)⁻¹ *ᵥ u
```

and is the vector

t = M⁻¹u/m − u

In Lean the inverse of a singular matrix and the reciprocal of zero are both zero, so m and t are defined for every H and u; they carry their intended meaning under the hypotheses `IsUnit (shifted H u).det`, which says det M ≠ 0, and `resolventMean H u ≠ 0`.

```lean
/-- The correction vector `t = M⁻¹ u / m - u`. -/
def correction (H : Matrix n n ℂ) (u : n → ℂ) : n → ℂ :=
  (resolventMean H u)⁻¹ • ((shifted H u)⁻¹ *ᵥ u) - u
```

## Reducing the equation

The i-th component of uu*v is Σⱼ uᵢ conj(uⱼ) vⱼ = ⟨u, v⟩uᵢ. Hence, for any vectors u and v,

Pv = v − ⟨u, v⟩u

The inner step `h` is this component identity, with `ring` reordering the three factors in each term.

```lean
/-- The matrix `1 - u u*` sends `v` to `v - ⟨u, v⟩ u`. -/
theorem proj_mulVec (u v : n → ℂ) : proj u *ᵥ v = v - (star u ⬝ᵥ v) • u := by
  have h : vecMulVec u (star u) *ᵥ v = (star u ⬝ᵥ v) • u := by
    ext i
    simp only [mulVec, dotProduct, vecMulVec_apply, Pi.smul_apply, smul_eq_mul, Finset.sum_mul]
    exact Finset.sum_congr rfl fun j _ => by ring
  rw [proj, sub_mulVec, one_mulVec, h]
```

From here on u is a unit vector, `hu : star u ⬝ᵥ u = 1`. The residual is then orthogonal to u:

⟨u, r⟩ = ⟨u, Hu⟩ − θ⟨u, u⟩ = θ − θ = 0

The rewrites expand r into Hu − θu, split the inner product and insert `hu`.

```lean
/-- For a unit vector `u` the residual is orthogonal to `u`. -/
theorem residual_orthogonal (H : Matrix n n ℂ) (u : n → ℂ) (hu : star u ⬝ᵥ u = 1) :
    star u ⬝ᵥ residual H u = 0 := by
  have h : (ritz H u • (1 : Matrix n n ℂ)) *ᵥ u = ritz H u • u := by
    ext i
    simp [mulVec, dotProduct, one_apply]
  rw [residual, shifted, sub_mulVec, h, dotProduct_sub, dotProduct_smul, hu, ritz]
  simp
```

Now take s with ⟨u, s⟩ = 0. The inner P leaves s unchanged, and the outer P acts on Ms:

PMP s = Ms − ⟨u, Ms⟩u

Also M(u + s) = r + Ms. If PMP s = −r, moving terms across gives

M(u + s) = a u,   a = ⟨u, Ms⟩

Conversely, suppose M(u + s) = a u for some complex number a. Then Ms = a u − r, so ⟨u, Ms⟩ = a⟨u, u⟩ − ⟨u, r⟩ = a, and

PMP s = (a u − r) − a u = −r

The projected equation therefore holds exactly when M maps the updated vector u + s to a multiple of u. Invertibility of M is not needed for this. In the proof `hP`, `hJ` and `hsum` are the three preparatory identities. The forward direction supplies a = ⟨u, Ms⟩ and lets `linear_combination` move the terms. The backward direction substitutes `h1`, uses `residual_orthogonal`, and `abel` cancels a u.

```lean
/-- For unit `u` and `s` orthogonal to `u`, the Jacobi-Davidson equation holds exactly when
`M (u + s)` is a multiple of `u`. -/
theorem jd_equation_iff (H : Matrix n n ℂ) (u s : n → ℂ) (hu : star u ⬝ᵥ u = 1)
    (hs : star u ⬝ᵥ s = 0) :
    jdOperator H u *ᵥ s = -residual H u ↔ ∃ a : ℂ, shifted H u *ᵥ (u + s) = a • u := by
  -- the inner projector leaves `s` unchanged
  have hP : proj u *ᵥ s = s := by rw [proj_mulVec, hs, zero_smul, sub_zero]
  have hJ : jdOperator H u *ᵥ s
      = shifted H u *ᵥ s - (star u ⬝ᵥ shifted H u *ᵥ s) • u := by
    rw [jdOperator, ← mulVec_mulVec, ← mulVec_mulVec, hP, proj_mulVec]
  have hsum : shifted H u *ᵥ (u + s) = residual H u + shifted H u *ᵥ s := by
    rw [mulVec_add, residual]
  rw [hJ, hsum]
  constructor
  · intro h
    exact ⟨star u ⬝ᵥ shifted H u *ᵥ s, by linear_combination (norm := module) h⟩
  · rintro ⟨a, h⟩
    have h1 : shifted H u *ᵥ s = a • u - residual H u := eq_sub_of_add_eq' h
    -- the outer projector removes `a u` and keeps the residual
    rw [h1, dotProduct_sub, dotProduct_smul, hu, residual_orthogonal H u hu]
    simp only [smul_eq_mul, mul_one, sub_zero]
    abel
```

When M is invertible, applying M⁻¹ to M(u + s) = a u and then taking the overlap with u gives

u + s = a M⁻¹u

1 = ⟨u, u⟩ + ⟨u, s⟩ = a⟨u, M⁻¹u⟩ = a m

Every solution orthogonal to u thus has u + s along M⁻¹u, the vector that one step of inverse iteration with shift θ produces from u. The step `h1` uses `nonsing_inv_mul`, which is M⁻¹M = 1, and `h2` applies ⟨u, ·⟩ to both sides through `congrArg`.

```lean
/-- For unit `u` and invertible `M`, every solution `s` of the Jacobi-Davidson equation that is
orthogonal to `u` has `u + s = a M⁻¹ u` with `a m = 1`. -/
theorem jd_solution_form (H : Matrix n n ℂ) (u s : n → ℂ) (hu : star u ⬝ᵥ u = 1)
    (hM : IsUnit (shifted H u).det) (hs : star u ⬝ᵥ s = 0)
    (h : jdOperator H u *ᵥ s = -residual H u) :
    ∃ a : ℂ, u + s = a • ((shifted H u)⁻¹ *ᵥ u) ∧ a * resolventMean H u = 1 := by
  obtain ⟨a, ha⟩ := (jd_equation_iff H u s hu hs).1 h
  have h1 : u + s = a • ((shifted H u)⁻¹ *ᵥ u) := by
    rw [← mulVec_smul, ← ha, mulVec_mulVec, nonsing_inv_mul _ hM, one_mulVec]
  refine ⟨a, h1, ?_⟩
  -- take the overlap with `u`
  have h2 := congrArg (fun v => star u ⬝ᵥ v) h1
  simp only [dotProduct_add, dotProduct_smul, hu, hs, add_zero, smul_eq_mul] at h2
  exact h2.symm
```

## The main theorem

Let u be a unit vector, M invertible and m ≠ 0. Four statements follow. The first is the stagnation of the Davidson correction with the exact inverse,

−M⁻¹r = −M⁻¹Mu = −u

and its proof uses only the invertibility of M. The second is orthogonality, `horth` in the proof:

⟨u, t⟩ = m/m − ⟨u, u⟩ = 0

The third is that t solves the equation. Since u + t = M⁻¹u/m,

M(u + t) = u/m

which is the criterion of `jd_equation_iff` with a = 1/m; here `add_sub_cancel` forms u + t and `mul_nonsing_inv` is MM⁻¹ = 1. The fourth is uniqueness. If s is orthogonal to u and solves the equation, `jd_solution_form` gives a m = 1, so a = 1/m and

s = a M⁻¹u − u = t

Uniqueness is claimed only among vectors orthogonal to u; the operator PMP does not see a multiple of u added to s, because Pu = 0.

```lean
/-- For unit `u`, invertible `M` and `m ≠ 0`: the Davidson correction `-M⁻¹ r` equals `-u`, while
`t = M⁻¹ u / m - u` is orthogonal to `u`, solves the Jacobi-Davidson equation
`(1 - u u*) M (1 - u u*) t = -r`, and is its only solution orthogonal to `u`. -/
theorem jacobi_davidson_correction (H : Matrix n n ℂ) (u : n → ℂ) (hu : star u ⬝ᵥ u = 1)
    (hM : IsUnit (shifted H u).det) (hm : resolventMean H u ≠ 0) :
    -((shifted H u)⁻¹ *ᵥ residual H u) = -u ∧
    star u ⬝ᵥ correction H u = 0 ∧
    jdOperator H u *ᵥ correction H u = -residual H u ∧
    ∀ s, star u ⬝ᵥ s = 0 → jdOperator H u *ᵥ s = -residual H u → s = correction H u := by
  have horth : star u ⬝ᵥ correction H u = 0 := by
    rw [correction, dotProduct_sub, dotProduct_smul, hu, smul_eq_mul]
    exact sub_eq_zero.2 (inv_mul_cancel₀ hm)
  refine ⟨?_, horth, ?_, ?_⟩
  · rw [residual, mulVec_mulVec, nonsing_inv_mul _ hM, one_mulVec]
  · -- `M (u + t) = u / m`
    refine (jd_equation_iff H u _ hu horth).2 ⟨(resolventMean H u)⁻¹, ?_⟩
    rw [correction, add_sub_cancel, mulVec_smul, mulVec_mulVec, mul_nonsing_inv _ hM, one_mulVec]
  · intro s hs h
    obtain ⟨a, h1, h2⟩ := jd_solution_form H u s hu hM hs h
    rw [correction, ← eq_inv_of_mul_eq_one_left h2, ← h1, add_sub_cancel_left]
```

The matrix H is arbitrary here: the algebra does not use hermiticity, so the theorem also covers non-Hermitian effective Hamiltonians, with θ complex in general. It concerns a single correction vector. It contains no iteration, no rate of convergence and no statement on which eigenvalue is approached, it does not treat approximate solution of the projected equation, and it does not say that t lies outside a search subspace of more than one vector. "Stagnation" means the identity −M⁻¹r = −u, for the exact inverse; a diagonal approximation to M is covered only when it coincides with M.

The condition m ≠ 0 is also necessary. An orthogonal solution forces a m = 1, which is impossible for m = 0, and for m ≠ 0 the vector t is a solution. For unit u and invertible M the equation therefore has a solution orthogonal to u if and only if m ≠ 0.

```lean
/-- For unit `u` and invertible `M`, the Jacobi-Davidson equation has a solution orthogonal to
`u` if and only if `m ≠ 0`. -/
theorem jd_solvable_iff (H : Matrix n n ℂ) (u : n → ℂ) (hu : star u ⬝ᵥ u = 1)
    (hM : IsUnit (shifted H u).det) :
    (∃ s, star u ⬝ᵥ s = 0 ∧ jdOperator H u *ᵥ s = -residual H u) ↔ resolventMean H u ≠ 0 := by
  constructor
  · rintro ⟨s, hs, h⟩
    obtain ⟨a, -, h2⟩ := jd_solution_form H u s hu hM hs h
    exact right_ne_zero_of_mul_eq_one h2
  · intro hm
    obtain ⟨-, h1, h2, -⟩ := jacobi_davidson_correction H u hu hM hm
    exact ⟨_, h1, h2⟩
```

## Hermitian H

For a Hermitian matrix A, meaning A* = A with * the conjugate transpose, and any vector u,

conj⟨u, Au⟩ = ⟨Au, u⟩ = ⟨u, A*u⟩ = ⟨u, Au⟩

so the expectation value is real; Lean writes the reality of a number as its equality with its `star`, and this chain is `hreal`. With A = H it makes θ real. Then M* = H − conj(θ)·1 = M, which is `hM`, and (uu*)* = uu* gives P* = P, which is `hP`. Consequently

(PMP)* = P*M*P* = PMP

The third statement takes any matrix N with MN = 1. For square matrices such an N is M⁻¹, which is Hermitian along with M, so ⟨u, Nu⟩ is real; when M is invertible this number is m. Normalisation of u is not assumed in this theorem.

```lean
/-- For Hermitian `H` the Ritz value is real, the Jacobi-Davidson operator is Hermitian, and
`⟨u, N u⟩` is real for any `N` with `M N = 1`. -/
theorem hermitian_case (H : Matrix n n ℂ) (u : n → ℂ) (hH : H.IsHermitian) :
    star (ritz H u) = ritz H u ∧ (jdOperator H u).IsHermitian ∧
    ∀ N : Matrix n n ℂ, shifted H u * N = 1 → star (star u ⬝ᵥ N *ᵥ u) = star u ⬝ᵥ N *ᵥ u := by
  have hreal : ∀ A : Matrix n n ℂ, A.IsHermitian →
      star (star u ⬝ᵥ A *ᵥ u) = star u ⬝ᵥ A *ᵥ u := by
    intro A hA
    calc star (star u ⬝ᵥ A *ᵥ u) = star (A *ᵥ u) ⬝ᵥ u := (Matrix.star_dotProduct _ _).symm
      _ = star u ⬝ᵥ A *ᵥ u := by rw [star_mulVec, hA.eq, ← dotProduct_mulVec]
  have hθ : star (ritz H u) = ritz H u := hreal H hH
  have hM : (shifted H u).IsHermitian := by
    rw [IsHermitian, shifted, conjTranspose_sub, conjTranspose_smul, hH.eq, hθ,
      conjTranspose_one]
  have hP : (proj u).IsHermitian := by
    have h : (vecMulVec u (star u))ᴴ = vecMulVec u (star u) := by
      ext i j
      simp [conjTranspose_apply, vecMulVec_apply, mul_comm]
    rw [IsHermitian, proj, conjTranspose_sub, conjTranspose_one, h]
  refine ⟨hθ, ?_, fun N hN => hreal N ?_⟩
  · rw [IsHermitian, jdOperator, conjTranspose_mul, conjTranspose_mul, hP.eq, hM.eq,
      Matrix.mul_assoc]
  · rw [← inv_eq_right_inv hN]
    exact hM.inv
```

## A two-level example

Take H with rows (0, 1) and (1, 1), and u = (1, 0). Components are numbered 0 and 1. Then θ = H₀₀ = 0, M = H, det M = −1 and r = (0, 1). The inverse has rows (−1, 1) and (1, 0), so

M⁻¹u = (−1, 1),   m = −1

t = (1, −1) − (1, 0) = (0, −1)

The Lean statement records that u is a unit vector, that M is invertible, and the values of m and t; `hi` confirms the inverse by multiplying out the four entries.

```lean
/-- For `H = [[0, 1], [1, 1]]` and the unit vector `u = (1, 0)` the matrix `M` is invertible,
`m = -1` and `t = (0, -1)`. -/
theorem jacobi_davidson_witness :
    star ![(1 : ℂ), 0] ⬝ᵥ ![(1 : ℂ), 0] = 1 ∧
    IsUnit (shifted !![(0 : ℂ), 1; 1, 1] ![1, 0]).det ∧
    resolventMean !![(0 : ℂ), 1; 1, 1] ![1, 0] = -1 ∧
    correction !![(0 : ℂ), 1; 1, 1] ![1, 0] = ![0, -1] := by
  have hr : ritz !![(0 : ℂ), 1; 1, 1] ![1, 0] = 0 := by
    simp [ritz, dotProduct, mulVec, Fin.sum_univ_succ]
  have hs : shifted !![(0 : ℂ), 1; 1, 1] ![1, 0] = !![0, 1; 1, 1] := by
    rw [shifted, hr, zero_smul, sub_zero]
  have hi : (!![(0 : ℂ), 1; 1, 1])⁻¹ = !![-1, 1; 1, 0] := by
    apply inv_eq_right_inv
    ext i j
    fin_cases i <;> fin_cases j <;> simp [Matrix.mul_apply, Fin.sum_univ_succ]
  have hm : resolventMean !![(0 : ℂ), 1; 1, 1] ![1, 0] = -1 := by
    rw [resolventMean, hs, hi]
    simp [dotProduct, mulVec, Fin.sum_univ_succ]
  refine ⟨by simp [dotProduct, Fin.sum_univ_succ], ?_, hm, ?_⟩
  · rw [hs]
    simp [det_fin_two]
  · rw [correction, hm, hs, hi]
    ext i
    fin_cases i <;> simp
```

Here P = diag(0, 1) and PMP = diag(0, 1), so PMP t = (0, −1) = −r, while −M⁻¹r = (−1, 0). The updated vector normalises to (1, −1)/√2, with expectation value −1/2, to be compared with θ = 0 and with the lower eigenvalue (1 − √5)/2 ≈ −0.618.

## Dropping a hypothesis

Change the entry H₁₁ to zero, so that H has rows (0, 1) and (1, 0), and keep u = (1, 0). Again θ = 0 and M = H, now with M⁻¹ = M and det M = −1. But M⁻¹u = (0, 1) is orthogonal to u, so m = 0. By `jd_solvable_iff` no solution orthogonal to u exists. Directly, PMP keeps only the entry M₁₁ = 0 and is the zero matrix, whereas r = (0, 1).

```lean
/-- For `H = [[0, 1], [1, 0]]` and `u = (1, 0)` the matrix `M` is invertible and `m = 0`. -/
theorem breakdown_witness :
    IsUnit (shifted !![(0 : ℂ), 1; 1, 0] ![1, 0]).det ∧
    resolventMean !![(0 : ℂ), 1; 1, 0] ![1, 0] = 0 := by
  have hr : ritz !![(0 : ℂ), 1; 1, 0] ![1, 0] = 0 := by
    simp [ritz, dotProduct, mulVec, Fin.sum_univ_succ]
  have hs : shifted !![(0 : ℂ), 1; 1, 0] ![1, 0] = !![0, 1; 1, 0] := by
    rw [shifted, hr, zero_smul, sub_zero]
  have hi : (!![(0 : ℂ), 1; 1, 0])⁻¹ = !![0, 1; 1, 0] := by
    apply inv_eq_right_inv
    ext i j
    fin_cases i <;> fin_cases j <;> simp [Matrix.mul_apply, Fin.sum_univ_succ]
  constructor
  · rw [hs]
    simp [det_fin_two]
  · rw [resolventMean, hs, hi]
    simp [dotProduct, mulVec, Fin.sum_univ_succ]

end

end JacobiDavidsonCorrection
```

```lean
#print axioms JacobiDavidsonCorrection.jacobi_davidson_correction
#print axioms JacobiDavidsonCorrection.jd_solvable_iff
#print axioms JacobiDavidsonCorrection.hermitian_case
```

```
'JacobiDavidsonCorrection.jacobi_davidson_correction' depends on axioms: [propext, Classical.choice, Quot.sound]
'JacobiDavidsonCorrection.jd_solvable_iff' depends on axioms: [propext, Classical.choice, Quot.sound]
'JacobiDavidsonCorrection.hermitian_case' depends on axioms: [propext, Classical.choice, Quot.sound]
```

The remarks from here on, like the expectation value −1/2 above, are worked on paper and are not stated in the file.

Normalisation matters as well. Without it ⟨u, t⟩ = 1 − ⟨u, u⟩. For the first two-level matrix and u = (2, 0) one finds θ = 0, m = −4 and t = (−3/2, −1/2), with ⟨u, t⟩ = −3.

## Smallest cases and a general preconditioner

An invertible M and a unit u give r ≠ 0, so a converged eigenvector is excluded from the main theorem. In dimension one every unit vector is an eigenvector and M = 0, and in dimension zero there is no unit vector, so dimension two is the smallest in which the hypotheses are met. For a 2×2 matrix with H₀₁H₁₀ ≠ 0 and u = (1, 0), and with H₀₀ ≠ H₁₁ in the formula for t,

θ = H₀₀,   det M = −H₀₁H₁₀,   m = (H₀₀ − H₁₁)/(H₀₁H₁₀)

t = (0, H₁₀/(H₀₀ − H₁₁))

For Hermitian H the nonzero component is the first-order mixing coefficient of nondegenerate perturbation theory for two levels, with the off-diagonal part of H as the perturbation, and m = 0 is the case of equal diagonal entries.

The same argument applies when M inside the operator is replaced by any invertible matrix K with ⟨u, K⁻¹u⟩ ≠ 0, for instance the diagonal of M when it meets these two conditions (it does not for u = (1, 0) above, where M₀₀ = 0 makes the diagonal singular). For s orthogonal to u, the equation PKP s = −r says that Ks + r = εu for some number ε, so

s = εK⁻¹u − K⁻¹r,   ε = ⟨u, K⁻¹r⟩/⟨u, K⁻¹u⟩

with ε fixed by ⟨u, s⟩ = 0. For K = M one has K⁻¹r = u and ε = 1/m, which returns t.
